import Mathlib

/-!
# Wire-network model of graphene: the wave on a bond and the mean energy of paired levels

The π electrons of graphene are modelled as independent electrons of mass m moving freely along a honeycomb network of thin wires at zero potential. Each bond has length L, and the energy is ħ²k²/(2m), where k is the wave number. On a bond the wave function obeys φ'' = −k²φ, with y the distance from one vertex. If a is its value at that vertex (y = 0), b its value at the neighbouring vertex (y = L) and sin(kL) ≠ 0, then φ(y) = (a sin(k(L − y)) + b sin(ky))/sin(kL).

The symbol q denotes the dimensionless wave number kL, so the energy is q² in units of E₀ = ħ²/(2mL²). Since every bond joins two different classes of vertices, a level q between 0 and π has a partner at π − q.
-/

open Real

namespace WireNetworkModelOfGrapheneThe

/-- For positive k, L, a and b with sin(kL) ≠ 0, the wave on a bond with end values a and b has the outward derivative k(b − a cos(kL))/sin(kL) at the vertex y = 0. -/
theorem outward_derivative_of_bond_wave_at_vertex (k L a b : ℝ) (hk : 0 < k) (hL : 0 < L) (ha : 0 < a) (hb : 0 < b) (hne : sin (k * L) ≠ 0) :
    deriv (fun y ↦ (a * sin (k * (L - y)) + b * sin (k * y)) / sin (k * L)) 0 = k * (b - a * cos (k * L)) / sin (k * L) := by
  have hder : HasDerivAt (fun y ↦ (a * sin (k * (L - y)) + b * sin (k * y)) / sin (k * L)) _ 0 :=
    (((((hasDerivAt_id' _).const_sub L).const_mul k).sin.const_mul a).fun_add (((hasDerivAt_id' _).const_mul k).sin.const_mul b)).div_const (sin (k * L))
  rw [hder.deriv]
  simp
  ring

/-- For q > 0, the mean of q² and (π − q)², the energies of two partner levels in units of E₀, equals π²/4 + (q − π/2)². -/
theorem mean_energy_of_paired_levels (q : ℝ) (hq : 0 < q) :
    (q ^ 2 + (π - q) ^ 2) / 2 = π ^ 2 / 4 + (q - π / 2) ^ 2 := by
  ring

end WireNetworkModelOfGrapheneThe
